import Mathlib

/-!
# Sensitivity of TiCl₄ reduction threshold readings to errors in HCl ratio and temperature

Consider TiCl₄ + 2 H₂ → Ti + 4 HCl with ideal gases, pure solid titanium, one common temperature, and temperature-independent standard reaction enthalpy ΔH° and entropy ΔS°. Pt and b are the partial pressures of TiCl₄ and H₂ divided by 1 bar, and a is the HCl/H₂ pressure ratio. Ta is the temperature reading and Hs = ΔH°/R, with R the gas constant. All five are positive; log is the natural logarithm.

The reaction quotient is Q = (a·b)⁴/(Pt·b²). At the threshold between deposition and etching, Q equals the equilibrium constant K, where ln K = ΔS°/R − Hs/T at true temperature T. A threshold reading therefore departs from this line by ln Q + Hs/Ta − ΔS°/R. The constant ΔS°/R is omitted from the differentiated expressions. The thermometer offset xi is reading minus true value, so T = Ta − xi.
-/

open Real

namespace SensitivityOfTiclReductionThresholdReadings

/-- At fixed TiCl₄ pressure, H₂ pressure and temperature, a times the derivative of ln Q + Hs/Ta with respect to the HCl ratio a equals 4. That is, the sensitivity to ln a is 4. -/
theorem departure_log_derivative_in_hcl_ratio_eq_four (Pt a b Ta Hs : ℝ) (hPt : 0 < Pt) (ha : 0 < a) (hb : 0 < b) (hTa : 0 < Ta) (hHs : 0 < Hs) :
    a * deriv (fun a ↦ log ((a * b) ^ 4 / (Pt * b ^ 2)) + Hs / Ta) a = 4 := by
  have hder : HasDerivAt (fun a ↦ log ((a * b) ^ 4 / (Pt * b ^ 2)) + Hs / Ta) _ a :=
    (((((hasDerivAt_id' _).mul_const b).fun_pow 4).div_const (Pt * b ^ 2)).log (by positivity)).add_const (Hs / Ta)
  rw [hder.deriv]
  field_simp
  ring

/-- At fixed gas composition and pressures, the derivative of ln Q + Hs/Ta with respect to the temperature reading Ta is −Hs/Ta². -/
theorem departure_derivative_in_temperature (Pt a b Ta Hs : ℝ) (hPt : 0 < Pt) (ha : 0 < a) (hb : 0 < b) (hTa : 0 < Ta) (hHs : 0 < Hs) :
    deriv (fun Ta ↦ log ((a * b) ^ 4 / (Pt * b ^ 2)) + Hs / Ta) Ta = (-Hs) / Ta ^ 2 := by
  have hder : HasDerivAt (fun Ta ↦ log ((a * b) ^ 4 / (Pt * b ^ 2)) + Hs / Ta) _ Ta :=
    ((hasDerivAt_const _ Hs).fun_div (hasDerivAt_id' _) (by positivity)).const_add (log ((a * b) ^ 4 / (Pt * b ^ 2)))
  rw [hder.deriv]
  ring

/-- At a fixed reading Ta, the enthalpy term −Hs/(Ta − xi) of ln K has derivative −Hs/Ta² with respect to the thermometer offset xi at xi = 0. -/
theorem enthalpy_term_derivative_in_thermometer_offset (Ta Hs : ℝ) (hTa : 0 < Ta) (hHs : 0 < Hs) (hne : Ta - 0 ≠ 0) :
    deriv (fun xi ↦ (-Hs) / (Ta - xi)) 0 = (-Hs) / Ta ^ 2 := by
  have hder : HasDerivAt (fun xi ↦ (-Hs) / (Ta - xi)) _ 0 :=
    (hasDerivAt_const _ (-Hs)).fun_div ((hasDerivAt_id' _).const_sub Ta) (by positivity)
  rw [hder.deriv]
  ring

end SensitivityOfTiclReductionThresholdReadings
